import Mathlib

/-!
# Algebraic steps in the thickness dispersion of the lowest symmetric Lamb mode

Symmetric Lamb waves in a free isotropic elastic plate (density ρ, half thickness d) have wavenumber k, angular frequency ω and displacement amplitudes Uz (in-plane) and Wz (normal) at height z above the midplane. Ey is Young's modulus and nu Poisson's ratio ν, here positive. The Lamé constants are λ (lamS, lam) and μ (muS, mu); M=λ+2μ is MS or Mm. Further, et=η=λ/M, gg=g=μ/M, Mr=M/μ and rw2=ρω².

Longitudinal and shear partial waves have thickness wavenumbers p, q and amplitudes A, B; in the energy identity A, B instead denote the normal strain amplitudes along and across the plate. Szz and Sxz are normal and shear stress amplitudes.

With ss=s=ρω²/(μk²), ε=k²d² and T(ξ)=tan(√ξ)/√ξ, free faces require (s−2)²T(ε(s−1)) + 4(gs−1)T(ε(gs−1)) = 0. This frequency function expands as F₀+εF₁+ε²F₂+…, with Fa=F₀. The lowest mode has s=s₀+s₁ε+s₂ε²+…, where s0=s₀=2(1+η) and s2=s₂.
-/

open Real

namespace AlgebraicStepsInTheThicknessDispersion

/-- With the Lamé constants expressed through Young's modulus and Poisson's ratio, λ/M = ν/(1−ν). -/
theorem lame_to_longitudinal_modulus_ratio (Ey nu lamS muS MS : ℝ) (hEy : 0 < Ey) (hnu : 0 < nu) (hne : (1 + nu) * (1 - 2 * nu) ≠ 0)
    (hne1 : MS ≠ 0) (hne2 : 1 - nu ≠ 0) (elamS : lamS = Ey * nu / ((1 + nu) * (1 - 2 * nu)))
    (emuS : muS = Ey / (2 * (1 + nu))) (eMS : MS = lamS + 2 * muS) :
    lamS / MS = nu / (1 - nu) := by
  subst eMS emuS elamS
  grind

/-- The ratio of the shear modulus to the longitudinal modulus is μ/M = (1−η)/2, with η = ν/(1−ν). -/
theorem shear_to_longitudinal_modulus_ratio (Ey nu lamS muS MS : ℝ) (hEy : 0 < Ey) (hnu : 0 < nu) (hne : (1 + nu) * (1 - 2 * nu) ≠ 0)
    (hne1 : MS ≠ 0) (hne2 : 1 - nu ≠ 0) (elamS : lamS = Ey * nu / ((1 + nu) * (1 - 2 * nu)))
    (emuS : muS = Ey / (2 * (1 + nu))) (eMS : MS = lamS + 2 * muS) :
    muS / MS = (1 - nu / (1 - nu)) / 2 := by
  subst eMS emuS elamS
  grind

/-- Take U = kA cos pz + B cos qz and W = pA sin pz − kB sin(qz)/q, with real positive p, q satisfying ρω² = M(p²+k²) = μ(q²+k²). The normal stress amplitude λkU + M dW/dz then equals μ[(q²−k²)A cos pz − 2kB cos qz]. -/
theorem normal_stress_of_two_partial_waves (k p q z A B mu rw2 Mm Uz lam Szz : ℝ) (hk : 0 < k) (hp : 0 < p) (hq : 0 < q)
    (hz : 0 < z) (hA : 0 < A) (hB : 0 < B) (hmu : 0 < mu) (erw2 : rw2 = mu * (q ^ 2 + k ^ 2))
    (eMm : Mm = rw2 / (p ^ 2 + k ^ 2)) (eUz : Uz = k * A * cos (p * z) + B * cos (q * z))
    (elam : lam = Mm - 2 * mu)
    (eSzz : Szz = lam * k * Uz + Mm * deriv (fun z ↦ p * A * sin (p * z) - k * B * sin (q * z) / q) z) :
    Szz = mu * ((q ^ 2 - k ^ 2) * A * cos (p * z) - 2 * k * B * cos (q * z)) := by
  subst eSzz elam eUz eMm erw2
  have hder : HasDerivAt (fun z ↦ p * A * sin (p * z) - k * B * sin (q * z) / q) _ z :=
    (((hasDerivAt_id' _).const_mul p).sin.const_mul (p * A)).fun_sub ((((hasDerivAt_id' _).const_mul q).sin.const_mul (k * B)).div_const q)
  rw [hder.deriv]
  field_simp
  ring

/-- For U = kA cos pz + B cos qz and W = pA sin pz − kB sin(qz)/q with real positive p, q, the shear stress amplitude μ(dU/dz − kW) equals −μ[2kpA sin pz + (q²−k²)B sin(qz)/q]. -/
theorem shear_stress_of_two_partial_waves (k p q z A B mu Wz Sxz : ℝ) (hk : 0 < k) (hp : 0 < p) (hq : 0 < q) (hz : 0 < z)
    (hA : 0 < A) (hB : 0 < B) (hmu : 0 < mu)
    (eWz : Wz = p * A * sin (p * z) - k * B * sin (q * z) / q)
    (eSxz : Sxz = mu * (deriv (fun z ↦ k * A * cos (p * z) + B * cos (q * z)) z - k * Wz)) :
    Sxz = (-mu) * (2 * k * p * A * sin (p * z) + (q ^ 2 - k ^ 2) * B * sin (q * z) / q) := by
  subst eSxz eWz
  have hder : HasDerivAt (fun z ↦ k * A * cos (p * z) + B * cos (q * z)) _ z :=
    (((hasDerivAt_id' _).const_mul p).cos.const_mul (k * A)).fun_add (((hasDerivAt_id' _).const_mul q).cos.const_mul B)
  rw [hder.deriv]
  field_simp
  ring

/-- With g = (1−η)/2, the zeroth-order term F₀ = (s−2)² + 4(gs−1) of the frequency function factors as s(s−s₀), where s₀ = 2(1+η). -/
theorem zeroth_order_frequency_function_factors (ss et gg Fa s0 : ℝ) (hss : 0 < ss) (het : 0 < et) (egg : gg = (1 - et) / 2)
    (eFa : Fa = (ss - 2) ^ 2 + 4 * (gg * ss - 1)) (es0 : s0 = 2 * (1 + et)) :
    Fa = ss * (ss - s0) := by
  subst es0 eFa egg
  ring

/-- At s₀ = 2(1+η), the quantity gs−1, which stands for p²/k², equals −η². -/
theorem scaled_longitudinal_wavenumber_squared_at_leading_root (et gg s0 : ℝ) (het : 0 < et) (egg : gg = (1 - et) / 2) (es0 : s0 = 2 * (1 + et)) :
    gg * s0 - 1 = -et ^ 2 := by
  subst es0 egg
  ring

/-- The coefficient F₁ = [(s−2)²(s−1) + 4(gs−1)²]/3, with g = (1−η)/2, takes the value η²s₀²/3 at s = s₀. -/
theorem first_order_frequency_coefficient_at_leading_root (et s0 : ℝ) (het : 0 < et) (es0 : s0 = 2 * (1 + et)) :
    ((s0 - 2) ^ 2 * (s0 - 1) + 4 * ((1 - et) / 2 * s0 - 1) ^ 2) / 3 = et ^ 2 * s0 ^ 2 / 3 := by
  subst es0
  ring

/-- The coefficient F₂ = (2/15)[(s−2)²(s−1)² + 4(gs−1)³], with g = (1−η)/2, takes the value (2/15)η²s₀²(1+2η−η²) at s = s₀. -/
theorem second_order_frequency_coefficient_at_leading_root (et s0 : ℝ) (het : 0 < et) (es0 : s0 = 2 * (1 + et)) :
    2 * ((s0 - 2) ^ 2 * (s0 - 1) ^ 2 + 4 * ((1 - et) / 2 * s0 - 1) ^ 3) / 15 = 2 * et ^ 2 * s0 ^ 2 * (1 + 2 * et - et ^ 2) / 15 := by
  subst es0
  ring

/-- The three contributions −η⁴/9, 2η³(1+η)/9 and −2η²(1+2η−η²)/15 add up to s₂/s₀, where s₂ = −s₀η²(6+2η−11η²)/45. -/
theorem sum_of_second_order_root_contributions (et s0 s2 : ℝ) (het : 0 < et) (es0 : s0 = 2 * (1 + et))
    (es2 : s2 = (-s0) * et ^ 2 * (6 + 2 * et - 11 * et ^ 2) / 45) :
    (-et ^ 4) / 9 + 2 * et ^ 3 * (1 + et) / 9 - 2 * et ^ 2 * (1 + 2 * et - et ^ 2) / 15 = s2 / s0 := by
  subst es2 es0
  field_simp
  ring

/-- For positive normal strain amplitudes A and B, with M/μ = 2/(1−η), the strain-energy form (M/μ)(A² + 2ηAB + B²) equals s₀A² + (M/μ)(B+ηA)². -/
theorem normal_strain_energy_completed_square (A B et Mr s0 : ℝ) (hA : 0 < A) (hB : 0 < B) (het : 0 < et) (hne : 1 - et ≠ 0)
    (eMr : Mr = 2 / (1 - et)) (es0 : s0 = 2 * (1 + et)) :
    Mr * A ^ 2 + 2 * et * Mr * A * B + Mr * B ^ 2 = s0 * A ^ 2 + Mr * (B + et * A) ^ 2 := by
  subst es0 eMr
  field_simp
  ring

/-- The ratio of the shear modulus to the plate modulus Ey/(1−ν²) is (1−ν)/2. -/
theorem shear_to_plate_modulus_ratio (Ey nu muS : ℝ) (hEy : 0 < Ey) (hnu : 0 < nu) (hne : Ey / (1 - nu ^ 2) ≠ 0)
    (hne1 : 1 - nu ^ 2 ≠ 0) (emuS : muS = Ey / (2 * (1 + nu))) :
    muS / (Ey / (1 - nu ^ 2)) = (1 - nu) / 2 := by
  subst emuS
  field_simp
  ring

end AlgebraicStepsInTheThicknessDispersion
